import Mathlib

/-!
# Surface tension and surface composition of an ideal tin–bismuth melt

The surface layer of a liquid tin–bismuth mixture exchanges atoms with a large bulk liquid at fixed temperature T. Bulk and layer mix ideally, and every atom in the layer covers the same area a. An atom in the layer has the free energy per atom of its pure liquid plus a times the tension of that liquid, γ₁ for tin and γ₂ for bismuth.

The layer contains n1 tin atoms and n2 bismuth atoms. The bulk atomic fraction of bismuth is x, that of tin 1 − x. The pure tensions enter as p = γ₁a/(kT) and r = γ₂a/(kT), with k the Boltzmann constant. In this model the tension γ of the mixture obeys γa/(kT) = −log((1 − x)·exp(−p) + x·exp(−r)), and the bismuth fraction of the surface layer is x·exp(−r)/((1 − x)·exp(−p) + x·exp(−r)).
-/

open Real

namespace SurfaceTensionAndSurfaceCompositionOf

/-- The derivative of the layer's ideal mixing free energy, in units of kT, with respect to the number of bismuth atoms at a fixed number of tin atoms is the logarithm of the bismuth fraction in the layer. -/
theorem deriv_mixing_free_energy_eq_log_surface_fraction (n1 n2 : ℝ) (hn1 : 0 < n1) (hn2 : 0 < n2) :
    deriv (fun n2 ↦ n1 * log (n1 / (n1 + n2)) + n2 * log (n2 / (n1 + n2))) n2 = log (n2 / (n1 + n2)) := by
  have hder : HasDerivAt (fun n2 ↦ n1 * log (n1 / (n1 + n2)) + n2 * log (n2 / (n1 + n2))) _ n2 :=
    ((((hasDerivAt_const _ n1).fun_div ((hasDerivAt_id' _).const_add n1) (by positivity)).log (by positivity)).const_mul n1).fun_add ((hasDerivAt_id' _).fun_mul (((hasDerivAt_id' _).fun_div ((hasDerivAt_id' _).const_add n1) (by positivity)).log (by positivity)))
  rw [hder.deriv]
  field_simp
  ring

/-- The derivative of γa/(kT) with respect to the bulk bismuth fraction is minus the bismuth excess (surface fraction minus bulk fraction), divided by the product of the two bulk fractions. -/
theorem deriv_surface_tension_eq_neg_bismuth_excess_div (x p r : ℝ) (hx : 0 < x) (hp : 0 < p) (hr : 0 < r) (hne : x * (1 - x) ≠ 0)
    (hne1 : (1 - x) * exp (-p) + x * exp (-r) ≠ 0) :
    deriv (fun x ↦ -log ((1 - x) * exp (-p) + x * exp (-r))) x = (-(x * exp (-r) / ((1 - x) * exp (-p) + x * exp (-r)) - x)) / (x * (1 - x)) := by
  have hder : HasDerivAt (fun x ↦ -log ((1 - x) * exp (-p) + x * exp (-r))) _ x :=
    (((((hasDerivAt_id' _).const_sub 1).mul_const (exp (-p))).fun_add ((hasDerivAt_id' _).mul_const (exp (-r)))).log hne1).fun_neg
  rw [hder.deriv]
  grind

end SurfaceTensionAndSurfaceCompositionOf
